import Mathlib

/-!
# Two kernel identities for natural convection at a vertical cathode

Metal deposition from a dilute binary electrolyte depletes the solution at a vertical cathode, and the lighter liquid rises in a steady laminar boundary layer. At large Schmidt number the self-similar profiles obey f‴ + θ = 0 and θ″ + 3fθ′ = 0, with f the scaled stream function and θ the scaled concentration deficit.

These reduce to an integral equation with kernel K(η,s) = ½∫(η−t)²(s−t) dt, taken from 0 to min(η,s). An integral check on the wall gradient uses a second kernel, M(s,t) = ∫(s−η)(t−η) dη, taken from 0 to min(s,t).

The variables et, sv and tv stand for η, s and t, distances from the cathode in units of the depleted layer's thickness scale. Klow and Khigh are the polynomial branches of K for η ≤ s and η ≥ s, respectively. The theorems are algebraic identities for the kernels' polynomial formulas.
-/

open Real

namespace TwoKernelIdentitiesForNaturalConvection

/-- For positive η and s, the branches Khigh = η²s²/4 − ηs³/6 + s⁴/24 and Klow = sη³/6 − η⁴/24 of the kernel K satisfy Khigh − Klow = (η − s)⁴/24. -/
theorem kernel_branches_differ_by_fourth_power (et sv Khigh Klow : ℝ) (het : 0 < et) (hsv : 0 < sv)
    (eKhigh : Khigh = et ^ 2 * sv ^ 2 / 4 - et * sv ^ 3 / 6 + sv ^ 4 / 24)
    (eKlow : Klow = sv * et ^ 3 / 6 - et ^ 4 / 24) :
    Khigh - Klow = (et - sv) ^ 4 / 24 := by
  subst eKlow eKhigh
  ring

/-- For positive s and t, the expression (t − s)³/12 − (s³ + t³)/12 + st(s + t)/4 equals s²(3t − s)/6, the polynomial that gives the kernel M(s,t) when s ≤ t. -/
theorem check_kernel_branch_alternative_form (sv tv : ℝ) (hsv : 0 < sv) (htv : 0 < tv) :
    (tv - sv) ^ 3 / 12 - (sv ^ 3 + tv ^ 3) / 12 + sv * tv * (sv + tv) / 4 = sv ^ 2 * (3 * tv - sv) / 6 := by
  ring

end TwoKernelIdentitiesForNaturalConvection
